import Mathlib

/-!
# Open-circuit voltage decay and carrier lifetime in a solar cell

After a light pulse, a silicon solar cell stays at open circuit while excess electrons and holes recombine in its p-type base. The base is neutral and uniform, carriers obey Boltzmann statistics, and the charge stored in the junction and emitter is constant. Recombination occurs in the base alone, with constant lifetime tau.

The equilibrium densities of electrons and holes are a and b. The excess density, equal for both carriers, is x; at time t after the pulse it is g·exp(−t/tau), where g is its value at t = 0. The reduced voltage u = qV/(kT), with terminal voltage V, elementary charge q, Boltzmann constant k and temperature T, is the logarithm ln[(a + x)(b + x)/(a·b)]. The slope factor is m = x/(a + x) + x/(b + x).
-/

open Real

namespace OpenCircuitVoltageDecayAndCarrier

/-- For an excess density that decays exponentially with lifetime tau, the time derivative of the reduced voltage u is −m/tau. Here m is the slope factor at the excess density of that instant. -/
theorem reduced_voltage_time_deriv_eq_neg_slope_factor_div_lifetime (a b g t tau : ℝ) (ha : 0 < a) (hb : 0 < b) (hg : 0 < g) (ht : 0 < t) (htau : 0 < tau) :
    deriv (fun t ↦ log ((a + g * exp ((-t) / tau)) * (b + g * exp ((-t) / tau)) / (a * b))) t = (-(g * exp ((-t) / tau) / (a + g * exp ((-t) / tau)) + g * exp ((-t) / tau) / (b + g * exp ((-t) / tau)))) / tau := by
  have hder : HasDerivAt (fun t ↦ log ((a + g * exp ((-t) / tau)) * (b + g * exp ((-t) / tau)) / (a * b))) _ t :=
    ((((((hasDerivAt_id' _).fun_neg.div_const tau).exp.const_mul g).const_add a).fun_mul ((((hasDerivAt_id' _).fun_neg.div_const tau).exp.const_mul g).const_add b)).div_const (a * b)).log (by positivity)
  rw [hder.deriv]
  field_simp
  ring

/-- The slope factor m is the product of two factors. One is 1 minus the ratio of the equilibrium electron-hole density product to the actual one, and the other is (a + b + 2x)/(a + b + x). -/
theorem slope_factor_eq_np_factor_mul_injection_factor (a b x : ℝ) (ha : 0 < a) (hb : 0 < b) (hx : 0 < x) :
    x / (a + x) + x / (b + x) = (1 - a * b / ((a + x) * (b + x))) * (a + b + 2 * x) / (a + b + x) := by
  field_simp
  ring

/-- At zero excess density, the slope factor m and the reduced voltage u have the same derivative with respect to the excess density x. -/
theorem slope_factor_deriv_eq_reduced_voltage_deriv_at_zero_excess (a b : ℝ) (ha : 0 < a) (hb : 0 < b) (hne : a + 0 ≠ 0) (hne1 : b + 0 ≠ 0) :
    deriv (fun x ↦ x / (a + x) + x / (b + x)) 0 = deriv (fun x ↦ log ((a + x) * (b + x) / (a * b))) 0 := by
  have hder1 : HasDerivAt (fun x ↦ x / (a + x) + x / (b + x)) _ 0 :=
    ((hasDerivAt_id' _).fun_div ((hasDerivAt_id' _).const_add a) (by positivity)).fun_add ((hasDerivAt_id' _).fun_div ((hasDerivAt_id' _).const_add b) (by positivity))
  have hder2 : HasDerivAt (fun x ↦ log ((a + x) * (b + x) / (a * b))) _ 0 :=
    ((((hasDerivAt_id' _).const_add a).fun_mul ((hasDerivAt_id' _).const_add b)).div_const (a * b)).log (by positivity)
  rw [hder1.deriv, hder2.deriv]
  field_simp
  ring

end OpenCircuitVoltageDecayAndCarrier
